import Mathlib

/-!
# Sine law for the orientation dependence of solid-phase epitaxial regrowth

An amorphous layer recrystallises on a crystal of the diamond structure. The interface is taken to consist of {111} terraces joined by straight, parallel ledges. Atoms join the crystal only at the ledges, which all move along their terraces at one speed set by the temperature. The regrowth velocity v along the interface normal is then the ledge speed times the sine of the tilt, the angle between this normal and the nearest {111} normal. Relative to a (100) interface under equal conditions, v/v₁₀₀ = √(3/2) · sin(tilt).

In the theorems, p, q and r are the Miller indices of the interface plane, all taken as positive. The cosine of the tilt is then (p + q + r)/√(3(p² + q² + r²)). The variable x is the tilt itself, in radians.
-/

open Real

namespace SineLawForTheOrientationDependence

/-- The squared velocity ratio (v/v₁₀₀)², written as 3/2 times one minus the squared cosine of the tilt, equals 1 − (pq + qr + rp)/(p² + q² + r²). -/
theorem sq_velocity_ratio_eq_miller_indices (p q r : ℝ) (hp : 0 < p) (hq : 0 < q) (hr : 0 < r) :
    3 / 2 * (1 - (p + q + r) ^ 2 / (3 * (p ^ 2 + q ^ 2 + r ^ 2))) = 1 - (p * q + q * r + r * p) / (p ^ 2 + q ^ 2 + r ^ 2) := by
  field_simp
  ring

/-- The squared velocity ratio in Miller indices equals the sum of the squared differences between the indices, divided by 2(p² + q² + r²). -/
theorem sq_velocity_ratio_eq_sum_sq_index_differences (p q r : ℝ) (hp : 0 < p) (hq : 0 < q) (hr : 0 < r) :
    1 - (p * q + q * r + r * p) / (p ^ 2 + q ^ 2 + r ^ 2) = ((p - q) ^ 2 + (q - r) ^ 2 + (r - p) ^ 2) / (2 * (p ^ 2 + q ^ 2 + r ^ 2)) := by
  field_simp
  ring

/-- The derivative of ln(sin x) with respect to the tilt x is cos x / sin x, where sin x is the regrowth velocity in units of the ledge speed. -/
theorem deriv_log_sin_tilt_eq_cot (x : ℝ) (hx : 0 < x) (hne : sin x ≠ 0) :
    deriv (fun x ↦ log (sin x)) x = cos x / sin x := by
  have hder : HasDerivAt (fun x ↦ log (sin x)) _ x :=
    (hasDerivAt_id' _).sin.log hne
  rw [hder.deriv]
  ring

end SineLawForTheOrientationDependence
